import Mathlib

/-!
# Minimax bias between two opposing failure modes

A patterned feature fails in mode 1 or 2 when a zero-mean error, of standard deviation a1 or a2, exceeds its margin. A bias d changes the margins m1, m2 to m1 + d, m2 − d. A sigma margin is margin divided by deviation; the minimax bias maximises the smaller one. q is a required sigma margin, z one mode's sigma margin (Cantelli bound) or the minimax value, kk the number of failed sites. Depending on the theorem, y is the errors' correlation coefficient, the departure from the minimax bias, or the outward etch bias per contact wall.

A contact of nominal width wc and minimum width wm lies midway between gates of width wg and pitch lam; tm is the minimum insulating gap. w is the contact's width error, x its rightward overlay error, g the right gate edge's displacement toward the contact.
-/

open Real

namespace MinimaxBiasBetweenTwoOpposingFailure

/-- For a positive sigma margin z, the Markov bound (1 + v²)/(z + v)², evaluated at the shift v = 1/z, equals the Cantelli bound 1/(1 + z²). -/
theorem markov_bound_at_reciprocal_shift_eq_cantelli_bound (z : ℝ) (hz : 0 < z) :
    (1 + (1 / z) ^ 2) / (z + 1 / z) ^ 2 = 1 / (1 + z ^ 2) := by
  field_simp
  ring

/-- For positive margins and deviations, the sigma margin of mode 1 at the bias d* = (a1·m2 − a2·m1)/(a1 + a2) equals (m1 + m2)/(a1 + a2). -/
theorem mode_one_sigma_margin_at_minimax_bias (m1 m2 a1 a2 : ℝ) (hm1 : 0 < m1) (hm2 : 0 < m2) (ha1 : 0 < a1) (ha2 : 0 < a2) :
    (m1 + (a1 * m2 - a2 * m1) / (a1 + a2)) / a1 = (m1 + m2) / (a1 + a2) := by
  field_simp
  ring

/-- For positive margins and deviations, the sigma margin of mode 2 at the bias d* = (a1·m2 − a2·m1)/(a1 + a2) also equals (m1 + m2)/(a1 + a2). -/
theorem mode_two_sigma_margin_at_minimax_bias (m1 m2 a1 a2 : ℝ) (hm1 : 0 < m1) (hm2 : 0 < m2) (ha1 : 0 < a1) (ha2 : 0 < a2) :
    (m2 - (a1 * m2 - a2 * m1) / (a1 + a2)) / a2 = (m1 + m2) / (a1 + a2) := by
  field_simp
  ring

/-- For positive margins and deviations, the numerator of the minimax bias equals a1·a2 times the difference of the sigma margins at zero bias, mode 2 minus mode 1. -/
theorem minimax_bias_numerator_eq_scaled_sigma_margin_difference (m1 m2 a1 a2 : ℝ) (hm1 : 0 < m1) (hm2 : 0 < m2) (ha1 : 0 < a1) (ha2 : 0 < a2) :
    a1 * m2 - a2 * m1 = a1 * a2 * (m2 / a2 - m1 / a1) := by
  field_simp

/-- For positive margins, deviations and required sigma margin q, the upper limit m2 − q·a2 of the bias window minus its lower limit q·a1 − m1 equals (a1 + a2)(z* − q), where z* = (m1 + m2)/(a1 + a2). -/
theorem bias_window_upper_minus_lower_limit (m1 m2 a1 a2 q : ℝ) (hm1 : 0 < m1) (hm2 : 0 < m2) (ha1 : 0 < a1) (ha2 : 0 < a2)
    (hq : 0 < q) :
    m2 - q * a2 - (q * a1 - m1) = (a1 + a2) * ((m1 + m2) / (a1 + a2) - q) := by
  field_simp
  ring

/-- With correlation coefficient y, the variance a1² + a2² + 2y·a1·a2 of the summed error equals the squared sum of the deviations minus 2(1 − y)·a1·a2. -/
theorem summed_error_variance_in_terms_of_linear_sum (a1 a2 y : ℝ) (ha1 : 0 < a1) (ha2 : 0 < a2) :
    a1 ^ 2 + a2 ^ 2 + 2 * y * a1 * a2 = (a1 + a2) ^ 2 - 2 * (1 - y) * a1 * a2 := by
  ring

/-- For a positive number kk of failed sites, the failure indicator 1 minus the Bonferroni term kk − kk(kk − 1)/2 equals (kk − 1)(kk − 2)/2. -/
theorem failure_indicator_minus_bonferroni_term (kk : ℝ) (hkk : 0 < kk) :
    1 - (kk - kk * (kk - 1) / 2) = (kk - 1) * (kk - 2) / 2 := by
  ring

/-- At a departure y from the minimax bias, with positive minimax sigma margin z, the sigma margins are z + y/a1 and z − y/a2. The difference of their squares equals r·u² + 2z·u, where r = (a2 − a1)/(a1 + a2) and u = y(a1 + a2)/(a1·a2). -/
theorem squared_sigma_margin_difference_quadratic_in_departure (a1 a2 z y : ℝ) (ha1 : 0 < a1) (ha2 : 0 < a2) (hz : 0 < z) :
    (z + y / a1) ^ 2 - (z - y / a2) ^ 2 = (a2 - a1) / (a1 + a2) * (y * (a1 + a2) / (a1 * a2)) ^ 2 + 2 * z * y * (a1 + a2) / (a1 * a2) := by
  field_simp
  ring

/-- At etch bias y, half the excess of the contact width wc + 2y + w over the minimum wm equals the closure margin (wc − wm)/2, plus the bias, minus the closure error −w/2. -/
theorem contact_closure_clearance_eq_biased_margin_minus_error (y w wc wm : ℝ) (hwc : 0 < wc) (hwm : 0 < wm) :
    (wc + 2 * y + w - wm) / 2 = (wc - wm) / 2 + y - (-w) / 2 := by
  ring

/-- At etch bias y, the gap between the contact and the right gate, less the minimum gap tm, equals the margin against a short, (lam − wg − wc)/2 − tm, minus the bias, minus the error w/2 + x + g. -/
theorem right_gap_clearance_eq_biased_margin_minus_error (y w x g lam wg wc tm : ℝ) (hlam : 0 < lam) (hwg : 0 < wg) (hwc : 0 < wc) (htm : 0 < tm) :
    (lam - wg) / 2 - g - (x + (wc + 2 * y + w) / 2) - tm = (lam - wg - wc) / 2 - tm - y - (w / 2 + x + g) := by
  ring

end MinimaxBiasBetweenTwoOpposingFailure
